import Mathlib

/-!
# Adsorption and desorption kinetics of a plating additive

A plating additive adsorbs on a cathode with identical, non-interacting sites, each holding at most one molecule. Molecules leave their sites by desorption alone. An empty site fills at the rate ka · (concentration at the surface), and an occupied site empties at the rate kd; ka and kd are constant. C is the constant bath concentration, equal to the surface concentration except where a diffusion layer is included. The coverage is the occupied fraction of sites: th0 at time zero, th at time t and thss = ka·C/lamS at steady state, with the relaxation rate lamS = ka·C + kd. The factor sc scales both rate constants.

For a diffusion layer that stores no additive, ks is the mass-transfer coefficient, Csurf the surface concentration, x the instantaneous coverage and Gs the amount adsorbed per area at full coverage.
-/

open Real

namespace AdsorptionAndDesorptionKineticsOfA

/-- Multiplying the adsorption and desorption constants by the same positive factor leaves the steady coverage unchanged. -/
theorem steady_coverage_unchanged_by_common_scaling (ka kd C sc lamS thss : ℝ) (hka : 0 < ka) (hkd : 0 < kd) (hC : 0 < C) (hsc : 0 < sc)
    (elamS : lamS = ka * C + kd) (ethss : thss = ka * C / lamS) :
    sc * ka * C / (sc * ka * C + sc * kd) = thss := by
  subst ethss elamS
  field_simp

/-- The coverage that relaxes exponentially towards its steady value satisfies the rate equation: its time derivative is the adsorption rate minus the desorption rate, per site. -/
theorem exponential_relaxation_satisfies_rate_equation (ka kd C t th0 lamS thss th : ℝ) (hka : 0 < ka) (hkd : 0 < kd) (hC : 0 < C) (ht : 0 < t)
    (hth0 : 0 < th0) (elamS : lamS = ka * C + kd) (ethss : thss = ka * C / lamS)
    (eth : th = thss + (th0 - thss) * exp ((-lamS) * t)) :
    deriv (fun t ↦ ka * C / (ka * C + kd) + (th0 - ka * C / (ka * C + kd)) * exp ((-(ka * C + kd)) * t)) t = ka * C * (1 - th) - kd * th := by
  subst eth ethss elamS
  have hder : HasDerivAt (fun t ↦ ka * C / (ka * C + kd) + (th0 - ka * C / (ka * C + kd)) * exp ((-(ka * C + kd)) * t)) _ t :=
    (((hasDerivAt_id' _).const_mul (-(ka * C + kd))).exp.const_mul (th0 - ka * C / (ka * C + kd))).const_add (ka * C / (ka * C + kd))
  rw [hder.deriv]
  field_simp
  ring

/-- At time zero, the expression for the exponentially relaxing coverage equals the initial coverage. -/
theorem exponential_relaxation_starts_at_initial_coverage (ka kd C th0 : ℝ) (hka : 0 < ka) (hkd : 0 < kd) (hC : 0 < C) (hth0 : 0 < th0) :
    ka * C / (ka * C + kd) + (th0 - ka * C / (ka * C + kd)) * exp ((-(ka * C + kd)) * 0) = th0 := by
  norm_num

/-- The derivative of the relaxation rate with respect to the additive concentration is the adsorption constant. -/
theorem slope_of_relaxation_rate_is_adsorption_constant (ka kd C : ℝ) (hka : 0 < ka) (hkd : 0 < kd) (hC : 0 < C) :
    deriv (fun C ↦ ka * C + kd) C = ka := by
  have hder : HasDerivAt (fun C ↦ ka * C + kd) _ C :=
    ((hasDerivAt_id' _).const_mul ka).add_const kd
  rw [hder.deriv]
  ring

/-- At zero additive concentration, the relaxation rate equals the desorption constant. -/
theorem relaxation_rate_at_zero_concentration_is_desorption_constant (ka kd : ℝ) (hka : 0 < ka) (hkd : 0 < kd) :
    ka * 0 + kd = kd := by
  ring

/-- The desorption constant equals the relaxation rate times the fraction of sites that are empty at steady state. -/
theorem desorption_constant_from_relaxation_rate_and_steady_coverage (ka kd C lamS thss : ℝ) (hka : 0 < ka) (hkd : 0 < kd) (hC : 0 < C)
    (elamS : lamS = ka * C + kd) (ethss : thss = ka * C / lamS) :
    lamS * (1 - thss) = kd := by
  subst ethss elamS
  field_simp
  ring

/-- With the given expression for the surface concentration, the additive flux through the diffusion layer equals the net adsorption rate per area. -/
theorem surface_concentration_balances_diffusion_and_net_adsorption (ka kd C Gs ks x Csurf : ℝ) (hka : 0 < ka) (hkd : 0 < kd) (hC : 0 < C) (hGs : 0 < Gs)
    (hks : 0 < ks) (hx : 0 < x) (hne : ks + Gs * ka * (1 - x) ≠ 0)
    (eCsurf : Csurf = (ks * C + Gs * kd * x) / (ks + Gs * ka * (1 - x))) :
    ks * (C - Csurf) = Gs * (ka * Csurf * (1 - x) - kd * x) := by
  subst eCsurf
  field_simp
  ring

end AdsorptionAndDesorptionKineticsOfA
